import Mathlib

/-!
# Strong-collision fall-off and the Lindemann expression: algebraic identities

A molecule with normalised thermal energy distribution f dissociates above a threshold energy. Every collision restores f, the collision frequency is independent of energy, and populations above threshold are steady.

Here o is the collision frequency, k the microcanonical rate at one energy above threshold, b the thermal fraction above threshold, q = ∫ k·f dE the high-pressure limit, and m = q/b the mean of k above threshold. All are positive, and integrals run over energies above threshold.

The rate constant is ∫ f·o·k/(o + k) dE = b·o − o²·∫ f/(o + k) dE, with low-pressure limit b·o. The Lindemann expression built from the two limits is b·o·q/(b·o + q). Misapplying Jensen's inequality with the weights f dE, which total b rather than 1, gives the false upper bound W = b·o − o²/(o + q).
-/

open Real

namespace StrongCollisionFallOffAndThe

/-- The expression W = b·o − o²/(o + q) equals −(1 − b)·o + o·q/(o + q). -/
theorem false_bound_rewritten (o b q : ℝ) (ho : 0 < o) (hb : 0 < b) (hq : 0 < q) :
    b * o - o ^ 2 / (o + q) = (-(1 - b)) * o + o * q / (o + q) := by
  field_simp
  ring

/-- The reciprocal of the total loss rate o + k equals its value at the mean rate m, minus the linear term (k − m)/(o + m)², plus the exact remainder (k − m)²/((o + m)²·(o + k)). -/
theorem reciprocal_total_rate_expansion_about_mean (k m o : ℝ) (hk : 0 < k) (hm : 0 < m) (ho : 0 < o) :
    1 / (o + k) = 1 / (o + m) - (k - m) / (o + m) ^ 2 + (k - m) ^ 2 / ((o + m) ^ 2 * (o + k)) := by
  field_simp
  ring

/-- The term b·o − o²·b/(o + q/b), which contains the mean rate q/b, equals the Lindemann expression with low-pressure limit b·o and high-pressure limit q. -/
theorem mean_rate_term_eq_lindemann (o b q : ℝ) (ho : 0 < o) (hb : 0 < b) (hq : 0 < q) :
    b * o - o ^ 2 * b / (o + q / b) = b * o * q / (b * o + q) := by
  field_simp
  ring

/-- The Lindemann expression with low-pressure limit b·o and high-pressure limit b·m equals b·o·m/(o + m). -/
theorem lindemann_in_terms_of_mean_rate (m o b : ℝ) (hm : 0 < m) (ho : 0 < o) (hb : 0 < b) :
    b * o * (b * m) / (b * o + b * m) = b * o * m / (o + m) := by
  field_simp

/-- The Lindemann expression minus W equals o²·(1 − b)·(b·o + (1 + b)·q)/((o + q)·(b·o + q)). -/
theorem lindemann_minus_false_bound (o b q : ℝ) (ho : 0 < o) (hb : 0 < b) (hq : 0 < q) :
    b * o * q / (b * o + q) - (b * o - o ^ 2 / (o + q)) = o ^ 2 * (1 - b) * (b * o + (1 + b) * q) / ((o + q) * (b * o + q)) := by
  field_simp
  ring

end StrongCollisionFallOffAndThe
